import Mathlib

/-!
# Errors of the two-bias overlay estimate

Two pads of stacked gratings (pitch p, qs = 2π/p) have displacements s = es±ds, with overlay es and programmed bias ds. From their signals Ap, Am (power differences between diffraction orders −1 and +1), the overlay is estimated as ds(Ap+Am)/(Ap−Am).

The ideal response is Ks·s. A sinusoidal response gives the leading curvature error qs²·es(es²−ds²)/3. A cubic response is proportional to s(1+bs·s²). In a two-wave model, lower-grating asymmetry gives an offset proportional to (rs+cos ph)/sin ph, with lower-to-upper amplitude ratio rs and relative phase ph. Unequal slopes are Ks(1±gs), with gs also written ks; there ts = es/ds.

Independent noise of standard deviation σ per signal makes the estimate ds(es+ls·us)/(ds+ls·vs), with ls = σ/(√2|Ks|) and normalized sum and difference noises us, vs. For strong noise these are written aa, bb, and ts = 1/ls.

The theorems take their free parameters positive.
-/

open Real

namespace ErrorsOfTheTwoBiasOverlay

/-- For a linear response with the same slope Ks on both pads, the estimate equals the overlay es, independently of the slope. -/
theorem estimate_eq_overlay_of_linear_response (es ds Ks : ℝ) (hes : 0 < es) (hds : 0 < ds) (hKs : 0 < Ks)
    (hne : Ks * (es + ds) - Ks * (es - ds) ≠ 0) :
    ds * (Ks * (es + ds) + Ks * (es - ds)) / (Ks * (es + ds) - Ks * (es - ds)) = es := by
  grind

/-- At the overlay ds/√3, the leading curvature error equals −2·qs²·ds³/(9√3). -/
theorem curvature_error_at_bias_div_sqrt_three (ds qs : ℝ) (hds : 0 < ds) (hqs : 0 < qs) :
    qs ^ 2 * (ds / √3) * ((ds / √3) ^ 2 - ds ^ 2) / 3 = (-2) * qs ^ 2 * ds ^ 3 / (9 * √3) := by
  field_simp
  rw [Real.sq_sqrt (by positivity)]
  ring

/-- For the cubic response s(1 + bs·s²), the estimate minus the overlay is −2·bs·es(es² − ds²)/(1 + bs(3es² + ds²)). -/
theorem estimate_error_of_cubic_response (es ds bs : ℝ) (hes : 0 < es) (hds : 0 < ds) (hbs : 0 < bs)
    (hne : (es + ds) * (1 + bs * (es + ds) ^ 2) - (es - ds) * (1 + bs * (es - ds) ^ 2) ≠ 0) :
    ds * ((es + ds) * (1 + bs * (es + ds) ^ 2) + (es - ds) * (1 + bs * (es - ds) ^ 2)) / ((es + ds) * (1 + bs * (es + ds) ^ 2) - (es - ds) * (1 + bs * (es - ds) ^ 2)) - es = (-2) * bs * es * (es ^ 2 - ds ^ 2) / (1 + bs * (3 * es ^ 2 + ds ^ 2)) := by
  grind

/-- The factor (rs + cos ph)/sin ph in the offset from an asymmetric lower grating has derivative −1 with respect to the phase ph at ph = π/2, independently of the amplitude ratio rs. -/
theorem offset_factor_deriv_at_phase_pi_div_two (rs : ℝ) (hrs : 0 < rs) (hne : sin (π / 2) ≠ 0) :
    deriv (fun ph ↦ (rs + cos ph) / sin ph) (π / 2) = -1 := by
  have hder : HasDerivAt (fun ph ↦ (rs + cos ph) / sin ph) _ (π / 2) :=
    ((hasDerivAt_id' _).cos.const_add rs).fun_div (hasDerivAt_id' _).sin (by positivity)
  rw [hder.deriv]
  norm_num

/-- For linear responses with slopes in the ratio (1 + gs) : (1 − gs), the sum of the signals over their difference, which is the estimate divided by the bias, equals (es/ds + gs)/(1 + gs·es/ds). -/
theorem estimate_over_bias_of_unequal_slopes (es ds gs : ℝ) (hes : 0 < es) (hds : 0 < ds) (hgs : 0 < gs)
    (hne : (1 + gs) * (es + ds) - (1 - gs) * (es - ds) ≠ 0) :
    ((1 + gs) * (es + ds) + (1 - gs) * (es - ds)) / ((1 + gs) * (es + ds) - (1 - gs) * (es - ds)) = (es / ds + gs) / (1 + gs * es / ds) := by
  field_simp
  ring

/-- With slope mismatch gs and overlay-to-bias ratio ts, the error of the estimate in units of the bias is gs(1 − ts²)/(1 + gs·ts). -/
theorem error_over_bias_of_unequal_slopes (ts gs : ℝ) (hts : 0 < ts) (hgs : 0 < gs) :
    (ts + gs) / (1 + gs * ts) - ts = gs * (1 - ts ^ 2) / (1 + gs * ts) := by
  field_simp
  ring

/-- With slope mismatch ks and overlay-to-bias ratio ts, the estimate in units of the bias equals 1/ks minus the remainder (1 − ks²)/(ks(1 + ks·ts)). -/
theorem estimate_over_bias_eq_inv_mismatch_sub_remainder (ts ks : ℝ) (hts : 0 < ts) (hks : 0 < ks) :
    (ts + ks) / (1 + ks * ts) = 1 / ks - (1 - ks ^ 2) / (ks * (1 + ks * ts)) := by
  field_simp
  ring

/-- At gs = 1, where the second pad loses its signal, the derivative of the estimate in units of the bias with respect to the mismatch gs is (1 − ts)/(1 + ts). Here ts is the overlay-to-bias ratio. -/
theorem estimate_over_bias_deriv_at_unit_mismatch (ts : ℝ) (hts : 0 < ts) :
    deriv (fun gs ↦ (ts + gs) / (1 + gs * ts)) 1 = (1 - ts) / (1 + ts) := by
  have hder : HasDerivAt (fun gs ↦ (ts + gs) / (1 + gs * ts)) _ 1 :=
    ((hasDerivAt_id' _).const_add ts).fun_div (((hasDerivAt_id' _).mul_const ts).const_add 1) (by positivity)
  rw [hder.deriv]
  field_simp
  ring

/-- At fixed us and vs, the derivative of the noisy estimate with respect to the noise length ls at ls = 0 is us − (es/ds)·vs. -/
theorem noisy_estimate_deriv_at_zero_noise_length (es ds us vs : ℝ) (hes : 0 < es) (hds : 0 < ds) (hus : 0 < us) (hvs : 0 < vs)
    (hne : ds + 0 * vs ≠ 0) :
    deriv (fun ls ↦ ds * (es + ls * us) / (ds + ls * vs)) 0 = us - es * vs / ds := by
  have hder : HasDerivAt (fun ls ↦ ds * (es + ls * us) / (ds + ls * vs)) _ 0 :=
    ((((hasDerivAt_id' _).mul_const us).const_add es).const_mul ds).fun_div (((hasDerivAt_id' _).mul_const vs).const_add ds) (by positivity)
  rw [hder.deriv]
  field_simp
  ring

/-- At the ideal linear signals, the squares of the partial derivatives of the estimate with respect to the two pad signals Ap and Am add up to (1 + es²/ds²)/(2Ks²). -/
theorem sum_sq_sensitivities_to_pad_signals (es ds Ks : ℝ) (hes : 0 < es) (hds : 0 < ds) (hKs : 0 < Ks)
    (hne : Ks * (es + ds) - Ks * (es - ds) ≠ 0) :
    (deriv (fun Ap ↦ ds * (Ap + Ks * (es - ds)) / (Ap - Ks * (es - ds))) (Ks * (es + ds))) ^ 2 + (deriv (fun Am ↦ ds * (Ks * (es + ds) + Am) / (Ks * (es + ds) - Am)) (Ks * (es - ds))) ^ 2 = (1 + es ^ 2 / ds ^ 2) / (2 * Ks ^ 2) := by
  have hder1 : HasDerivAt (fun Ap ↦ ds * (Ap + Ks * (es - ds)) / (Ap - Ks * (es - ds))) _ (Ks * (es + ds)) :=
    (((hasDerivAt_id' _).add_const (Ks * (es - ds))).const_mul ds).fun_div ((hasDerivAt_id' _).sub_const (Ks * (es - ds))) (by positivity)
  have hder2 : HasDerivAt (fun Am ↦ ds * (Ks * (es + ds) + Am) / (Ks * (es + ds) - Am)) _ (Ks * (es - ds)) :=
    (((hasDerivAt_id' _).const_add (Ks * (es + ds))).const_mul ds).fun_div ((hasDerivAt_id' _).const_sub (Ks * (es + ds))) (by positivity)
  rw [hder1.deriv, hder2.deriv]
  grind

/-- Written in the inverse noise length ts = 1/ls, with fixed sum and difference noises aa and bb, the noisy estimate is ds(es·ts + aa)/(ds·ts + bb). Its derivative with respect to ts at ts = 0 is ds(es·bb − ds·aa)/bb². -/
theorem noisy_estimate_deriv_at_zero_inverse_noise_length (es ds aa bb : ℝ) (hes : 0 < es) (hds : 0 < ds) (haa : 0 < aa) (hbb : 0 < bb)
    (hne : ds * 0 + bb ≠ 0) :
    deriv (fun ts ↦ ds * (es * ts + aa) / (ds * ts + bb)) 0 = ds * (es * bb - ds * aa) / bb ^ 2 := by
  have hder : HasDerivAt (fun ts ↦ ds * (es * ts + aa) / (ds * ts + bb)) _ 0 :=
    ((((hasDerivAt_id' _).const_mul es).add_const aa).const_mul ds).fun_div (((hasDerivAt_id' _).const_mul ds).add_const bb) (by positivity)
  rw [hder.deriv]
  ring

end ErrorsOfTheTwoBiasOverlay
